import Mathlib

/-!
# Wall coverage and precursor flow in a porous spherical agglomerate

In atomic layer deposition, a precursor gas diffuses into a porous sphere of radius Ra and reacts irreversibly with the pore walls. A unit wall area consumes qa molecules until saturation. The coverage θ obeys qa·∂θ/∂t = ka·c·(1 − θ), where c is the precursor concentration per pore volume and the rate constant ka is the fresh-wall sticking probability times a quarter of the mean molecular speed. The exposure Ph is the time integral of the local concentration.

Transport follows Fick's law with constant effective diffusivity Da, referred to the total cross-section; r is the distance from the centre. The shrinking-core model assumes a sharp reaction front and neglects gas storage in the pores. A saturated shell then surrounds an untouched core of radius rc, with c = 0 at r = rc and c = ca at r = Ra.
-/

open Real

namespace WallCoverageAndPrecursorFlowIn

/-- For the coverage θ = 1 − exp(−ka·Ph/qa), qa times the derivative of θ with respect to the exposure Ph equals ka·exp(−ka·Ph/qa), which is ka·(1 − θ). -/
theorem coverage_derivative_with_respect_to_exposure (qa ka Ph : ℝ) (hqa : 0 < qa) (hka : 0 < ka) (hPh : 0 < Ph) :
    qa * deriv (fun Ph ↦ 1 - exp ((-ka) * Ph / qa)) Ph = ka * exp ((-ka) * Ph / qa) := by
  have hder : HasDerivAt (fun Ph ↦ 1 - exp ((-ka) * Ph / qa)) _ Ph :=
    (((hasDerivAt_id' _).const_mul (-ka)).div_const qa).exp.const_sub 1
  rw [hder.deriv]
  field_simp

/-- For the shell concentration profile c(r) = ca·(1/rc − 1/r)/(1/rc − 1/Ra), the inward flow of molecules 4π·r²·Da·dc/dr through a sphere of radius r equals 4π·Da·ca·Ra·rc/(Ra − rc), independent of r. -/
theorem inward_flow_through_shell_independent_of_radius (r rc Ra Da ca : ℝ) (hr : 0 < r) (hrc : 0 < rc) (hRa : 0 < Ra) (hDa : 0 < Da)
    (hca : 0 < ca) (hne : 1 / rc - 1 / Ra ≠ 0) (hne1 : Ra - rc ≠ 0) :
    4 * π * r ^ 2 * Da * deriv (fun r ↦ ca * (1 / rc - 1 / r) / (1 / rc - 1 / Ra)) r = 4 * π * Da * ca * Ra * rc / (Ra - rc) := by
  have hder : HasDerivAt (fun r ↦ ca * (1 / rc - 1 / r) / (1 / rc - 1 / Ra)) _ r :=
    ((((hasDerivAt_const _ 1).fun_div (hasDerivAt_id' _) (by positivity)).const_sub (1 / rc)).const_mul ca).div_const (1 / rc - 1 / Ra)
  rw [hder.deriv]
  field_simp
  ring

end WallCoverageAndPrecursorFlowIn
